import Mathlib

/-!
# Resistivity of Copper with Non-Magnetic 3d Impurities

Copper is modelled as a free-electron gas with dilute, non-magnetic 3d impurities that scatter independently, elastically and only in the l = 2 partial wave. k is the Fermi wavenumber, d the l = 2 phase shift at the Fermi energy, hb the reduced Planck constant, ms the electron mass, qs the elementary charge and ni the impurity density. ns is the conduction-electron density with both spins together, gs the density of states at the Fermi energy per spin and volume, and vs the Fermi velocity. Gam is the half-width in energy of a plane-wave state, and sigK the conductivity from the Kubo formula without vertex corrections. The expressions for ns, gs, vs, Gam and sigK are premises, with Gam and sigK nonzero.
-/

open Real

namespace ResistivityOfCopperWithNonMagnetic

/-- The inverse of the Kubo conductivity is 20π·hb·ni·sin²(d) / (ns·qs²·k). -/
theorem kubo_resistivity_in_terms_of_phase_shift (k d hb ms qs ni ns gs Gam vs sigK : ℝ) (hk : 0 < k) (hd : 0 < d) (hhb : 0 < hb)
    (hms : 0 < ms) (hqs : 0 < qs) (hni : 0 < ni) (hne : 2 * π * Gam ≠ 0) (hne1 : sigK ≠ 0)
    (ens : ns = k ^ 3 / (3 * π ^ 2)) (egs : gs = ms * k / (2 * π ^ 2 * hb ^ 2))
    (eGam : Gam = 5 * ni * (sin d) ^ 2 / (π * gs)) (evs : vs = hb * k / ms)
    (esigK : sigK = 2 * π * qs ^ 2 * hb * gs * vs ^ 2 / 3 / (2 * π * Gam)) :
    1 / sigK = 20 * π * hb * ni * (sin d) ^ 2 / (ns * qs ^ 2 * k) := by
  subst esigK evs eGam egs ens
  field_simp
  ring

/-- The resistivity ms/(ns·qs²·τ), with the momentum-loss rate 1/τ = ni·vs·σ and the transport cross-section σ = 20π·sin²(d)/k², equals the inverse of the Kubo conductivity. -/
theorem momentum_loss_resistivity_eq_kubo_resistivity (k d hb ms qs ni ns gs Gam vs sigK : ℝ) (hk : 0 < k) (hd : 0 < d) (hhb : 0 < hb)
    (hms : 0 < ms) (hqs : 0 < qs) (hni : 0 < ni) (hne : 2 * π * Gam ≠ 0) (hne1 : sigK ≠ 0)
    (ens : ns = k ^ 3 / (3 * π ^ 2)) (egs : gs = ms * k / (2 * π ^ 2 * hb ^ 2))
    (eGam : Gam = 5 * ni * (sin d) ^ 2 / (π * gs)) (evs : vs = hb * k / ms)
    (esigK : sigK = 2 * π * qs ^ 2 * hb * gs * vs ^ 2 / 3 / (2 * π * Gam)) :
    ms / (ns * qs ^ 2) * ni * vs * 20 * π * (sin d) ^ 2 / k ^ 2 = 1 / sigK := by
  subst esigK evs eGam egs ens
  field_simp
  ring

end ResistivityOfCopperWithNonMagnetic
